import Mathlib

/-!
# Buried misfit dislocations: Airy function and elastic energy at a free surface

A uniform, isotropic, linearly elastic half-space has a flat, traction-free surface. Straight edge dislocations lie parallel to the surface, with their Burgers vector, of magnitude b, also parallel to it and perpendicular to the lines. The strain along the lines is not changed by them (plane strain).

For a single line, d is its depth and x the lateral distance from it. The prefactor of its Airy stress function is D = Gb/(2π(1−ν)), with the shear modulus G and Poisson's ratio ν, written nu.

For the energy at the surface, s is the mean total normal stress perpendicular to the lines and p the one along them. The fluctuation of the perpendicular stress is t, and plane strain adds nu·t to the stress along the lines. The elastic energy density with the fluctuation included is w1.
-/

open Real

namespace BuriedMisfitDislocationsAiryFunctionAnd

/-- The Airy stress function of an edge dislocation at depth d below a free surface is zero at the surface, at every lateral distance x > 0. -/
theorem airy_function_zero_at_surface (x d D : ℝ) (hx : 0 < x) (hd : 0 < d) (hD : 0 < D) (hne : x ^ 2 + (0 + d) ^ 2 ≠ 0) :
    (-D) * (0 - d) * log ((x ^ 2 + (0 - d) ^ 2) / (x ^ 2 + (0 + d) ^ 2)) / 2 + 2 * D * d * 0 * (0 + d) / (x ^ 2 + (0 + d) ^ 2) = 0 := by
  norm_num

/-- A fluctuation t of the surface stress perpendicular to the lines, together with nu·t along them, changes the elastic energy density by (1−ν)st/(2G) + (1−ν)t²/(4G). The change does not depend on the mean stress p along the lines. -/
theorem energy_density_change_from_stress_fluctuation (G s p t nu w1 : ℝ) (hG : 0 < G) (hs : 0 < s) (hp : 0 < p) (ht : 0 < t) (hnu : 0 < nu)
    (ew1 : w1 = ((s + t) ^ 2 + (p + nu * t) ^ 2 - 2 * nu * (s + t) * (p + nu * t)) / (4 * G * (1 + nu))) :
    w1 - ((s + 0) ^ 2 + (p + nu * 0) ^ 2 - 2 * nu * (s + 0) * (p + nu * 0)) / (4 * G * (1 + nu)) = (1 - nu) * s * t / (2 * G) + (1 - nu) * t ^ 2 / (4 * G) := by
  subst ew1
  field_simp
  ring

end BuriedMisfitDislocationsAiryFunctionAnd
